import Mathlib

/-!
# Ferroelectric stripe-domain film at fixed voltage: film field and wall stiffness

A ferroelectric film of thickness dd and out-of-plane relative permittivity bb holds 180° stripe domains of polarization ±Pₛ, with unpinned walls and fixed period. Layers of permittivity 1 and total thickness ll separate it from electrodes at voltage aa; no free charge lies between the electrodes. Up and down stripes have widths w(1 ± μ). The variable m is Pₛμ/ε₀, the average domain polarization divided by ε₀. With Ef the average normal field in the film, the displacement D satisfies D/ε₀ = bb·Ef + m.

For small shifts, the force per film area along μ, divided by Pₛ, is taken as dd·Ef + dd·m/cw. The second term comes from the stray field, with cw = π(1 + √(εₐ·bb))·dd/(4w ln 2) for film and surroundings thick compared with the stripes; εₐ is the in-plane relative permittivity. The theorems take dd, ll, aa, bb, cw and m positive.
-/

open Real

namespace FerroelectricStripeDomainFilmAtFixed

/-- With the film field Ef = (aa − ll·m)/(dd + ll·bb), the voltage across the film, Ef·dd, and the voltage across the surrounding layers, ll·(bb·Ef + m), add up to the applied voltage aa. -/
theorem film_field_satisfies_voltage_balance (dd ll aa bb m Ef : ℝ) (hdd : 0 < dd) (hll : 0 < ll) (haa : 0 < aa) (hbb : 0 < bb)
    (hm : 0 < m) (eEf : Ef = (aa - ll * m) / (dd + ll * bb)) :
    Ef * dd + ll * (bb * Ef + m) = aa := by
  subst eEf
  field_simp
  ring

/-- At fixed voltage aa, minus the derivative with respect to m of the linearized wall force divided by Pₛ equals dd·(ll/(dd + ll·bb) − 1/cw). This is the stiffness along the wall shift μ divided by Pₛ²/ε₀. -/
theorem linearized_wall_stiffness_at_fixed_voltage (dd ll aa bb cw m : ℝ) (hdd : 0 < dd) (hll : 0 < ll) (haa : 0 < aa) (hbb : 0 < bb)
    (hcw : 0 < cw) (hm : 0 < m) :
    -deriv (fun m ↦ dd * ((aa - ll * m) / (dd + ll * bb)) + dd * m / cw) m = dd * (ll / (dd + ll * bb) - 1 / cw) := by
  have hder : HasDerivAt (fun m ↦ dd * ((aa - ll * m) / (dd + ll * bb)) + dd * m / cw) _ m :=
    (((((hasDerivAt_id' _).const_mul ll).const_sub aa).div_const (dd + ll * bb)).const_mul dd).fun_add (((hasDerivAt_id' _).const_mul dd).div_const cw)
  rw [hder.deriv]
  ring

end FerroelectricStripeDomainFilmAtFixed
